import Mathlib

/-!
# Bitline discharge in an SRAM column with drooping cell current

A precharged, floating SRAM bitline is discharged by its selected cells that store zeros. The line is one node of constant capacitance C, and the cells follow its voltage without delay. Its drop u below the precharge level obeys the charge balance C du/dt = J·g(u), where J is the total initial current and g, with g(0) = 1, is the current shape common to all cells. The time to reach a given drop is C/J times the integral of 1/g.

In the first theorem, g(w) = 1 − sl·w + kap·w², where w is the drop, sl = 1/V_A is the reciprocal of the droop voltage V_A, and kap is the quadratic coefficient. In the second, the linear law g(u) = 1 − u/V_A is assumed; tt is the time, jj is J, cc is C and va is V_A.
-/

open Real

namespace BitlineDischargeInAnSramColumn

/-- For positive sl and kap, the reciprocal current shape 1/(1 − sl·w + kap·w²) has derivative sl with respect to the drop w at w = 0, independent of kap. -/
theorem reciprocal_current_shape_slope_at_precharge (sl kap : ℝ) (hsl : 0 < sl) (hkap : 0 < kap) (hne : 1 - sl * 0 + kap * 0 ^ 2 ≠ 0) :
    deriv (fun w ↦ 1 / (1 - sl * w + kap * w ^ 2)) 0 = sl := by
  have hder : HasDerivAt (fun w ↦ 1 / (1 - sl * w + kap * w ^ 2)) _ 0 :=
    (hasDerivAt_const _ 1).fun_div ((((hasDerivAt_id' _).const_mul sl).const_sub 1).fun_add (((hasDerivAt_id' _).fun_pow 2).const_mul kap)) (by positivity)
  rw [hder.deriv]
  ring

/-- For positive time t, initial current J, capacitance C and droop voltage V_A, the drop u(t) = V_A·[1 − exp(−J·t/(C·V_A))] satisfies the charge balance C du/dt = J·(1 − u/V_A). -/
theorem exponential_drop_satisfies_linear_droop_charge_balance (tt jj cc va : ℝ) (htt : 0 < tt) (hjj : 0 < jj) (hcc : 0 < cc) (hva : 0 < va) :
    cc * deriv (fun tt ↦ va * (1 - exp ((-jj) * tt / (cc * va)))) tt = jj * (1 - va * (1 - exp ((-jj) * tt / (cc * va))) / va) := by
  have hder : HasDerivAt (fun tt ↦ va * (1 - exp ((-jj) * tt / (cc * va)))) _ tt :=
    ((((hasDerivAt_id' _).const_mul (-jj)).div_const (cc * va)).exp.const_sub 1).const_mul va
  rw [hder.deriv]
  field_simp
  ring

end BitlineDischargeInAnSramColumn
